import Mathlib

/-!
# Site blocking in an fcc lattice gas

Atoms occupy the sites of an fcc lattice, at most one per site. They jump at equal rates to each empty nearest neighbour and do not otherwise interact. ni and nj are the occupation numbers of two neighbouring sites, and x is the mean occupancy. The chemical potential divided by k_BT is log(x/(1 − x)) plus a constant.

A weak force F acts on one labelled atom only. Its forward neighbour sites then have mean occupancy x + ε·hsol, where ε = Fb/(2k_BT) and b is the jump distance along the force. The equation for hsol is linearised in ε, with means of products at two different sites replaced by products of means. It is a lattice Poisson equation with sources of equal strength, positive on the four forward and negative on the four backward neighbours. gs is the value of its solution on a forward neighbour for unit source strength.
-/

open Real

namespace SiteBlockingInAnFccLattice

/-- For two neighbouring sites, the blocking factors cancel in the gain minus the loss of the first site. What remains is the difference of the two occupation numbers. -/
theorem net_exchange_eq_occupation_difference (ni nj : ℝ) :
    nj * (1 - ni) - ni * (1 - nj) = nj - ni := by
  ring

/-- The thermodynamic factor, x times the derivative of the chemical potential over k_BT with respect to x, equals 1/(1 − x). -/
theorem thermodynamic_factor_eq_one_div_one_sub_occupancy (x : ℝ) (hx : 0 < x) (hne : 1 - x ≠ 0) :
    x * deriv (fun x ↦ log (x / (1 - x))) x = 1 / (1 - x) := by
  have hder : HasDerivAt (fun x ↦ log (x / (1 - x))) _ x :=
    ((hasDerivAt_id' _).fun_div ((hasDerivAt_id' _).const_sub 1) hne).log (by positivity)
  rw [hder.deriv]
  field_simp
  ring

/-- The closed expression for hsol, the occupancy response in front of the labelled atom, satisfies the linear equation that relates it to the source strength on the neighbour sites. -/
theorem forward_occupancy_response_solves_linear_equation (x gs hsol : ℝ) (hx : 0 < x) (hgs : 0 < gs) (hne : 2 - x - (2 - 3 * x) * gs ≠ 0)
    (ehsol : hsol = 2 * x * (1 - x) * gs / (2 - x - (2 - 3 * x) * gs)) :
    (2 - x) * hsol = gs * ((2 - 3 * x) * hsol + 2 * x * (1 - x)) := by
  subst ehsol
  grind

end SiteBlockingInAnFccLattice
